import Mathlib

/-!
# Decay of the channel overdrive in a transistor at turn-off: drift and diffusion

After the gate of a long n-channel transistor crosses threshold at t = 0, electrons drain into source and drain, both perfect sinks. Assume uniform depletion charge, constant mobility μ and nondegenerate electrons. The overdrive V = qN/C (N electrons per area, C oxide capacitance per area, q elementary charge) obeys ∂V/∂t = μ ∂/∂x[(V + p) ∂V/∂x], where p = k_BT/q is the thermal voltage. Dropping p leaves drift alone, with a separable solution whose profile f(x/L) equals 1 at the centre of the channel of length L.

The initial profile is v·f, with v the initial peak overdrive; t is time, and r = cμ/L², with separation constant c ≈ 4.462. The symbol up denotes the amplitude at time t of the comparison function up·f, used to bound V from above when diffusion is included. The theorems verify the two amplitudes' differential equations.
-/

open Real

namespace DecayOfTheChannelOverdriveIn

/-- For positive v, r and t, the drift-only peak overdrive v/(1 + r·v·t) has a time derivative equal to −r times its square. -/
theorem drift_peak_overdrive_satisfies_quadratic_decay (v r t : ℝ) (hv : 0 < v) (hr : 0 < r) (ht : 0 < t) :
    deriv (fun t ↦ v / (1 + r * v * t)) t = (-r) * (v / (1 + r * v * t)) ^ 2 := by
  have hder : HasDerivAt (fun t ↦ v / (1 + r * v * t)) _ t :=
    (hasDerivAt_const _ v).fun_div (((hasDerivAt_id' _).const_mul (r * v)).const_add 1) (by positivity)
  rw [hder.deriv]
  field_simp
  ring

/-- For positive v, p, r and t and a nonzero denominator, the comparison amplitude up = p/((1 + p/v)·exp(r·p·t) − 1) has time derivative −r·(up² + p·up). -/
theorem comparison_amplitude_satisfies_quadratic_plus_linear_decay (v p r t up : ℝ) (hv : 0 < v) (hp : 0 < p) (hr : 0 < r) (ht : 0 < t)
    (hne : (1 + p / v) * exp (r * p * t) - 1 ≠ 0)
    (eup : up = p / ((1 + p / v) * exp (r * p * t) - 1)) :
    deriv (fun t ↦ p / ((1 + p / v) * exp (r * p * t) - 1)) t = (-r) * (up ^ 2 + p * up) := by
  subst eup
  have hder : HasDerivAt (fun t ↦ p / ((1 + p / v) * exp (r * p * t) - 1)) _ t :=
    (hasDerivAt_const _ p).fun_div ((((hasDerivAt_id' _).const_mul (r * p)).exp.const_mul (1 + p / v)).sub_const 1) hne
  rw [hder.deriv]
  field_simp
  ring

end DecayOfTheChannelOverdriveIn
